import Mathlib

/-!
# Interstitials and boron diffusion in irradiated germanium

Irradiation creates free interstitials and vacancies in germanium in pairs, at the constant, uniform rate g per volume. They recombine with rate constant kk. Their equilibrium concentrations are n (interstitials) and v (vacancies), where thermal pair creation balances recombination. Vacancies are held at v, except in the second theorem, where both concentrations deviate slightly from the steady state.

Interstitial concentrations under irradiation are Ct at time t after a start from equilibrium, r in the steady state, and Xs in the steady state with interstitial sinks. Sinks remove a defect at s times its excess over equilibrium: vacancies in the second theorem, interstitials in the last. Also, a = kk·v and b = kk·r.

Boron moves only in boron–interstitial pairs of diffusivity p. Their concentration is q times the product of the interstitial and substitutional boron concentrations.
-/

open Real

namespace InterstitialsAndBoronDiffusionInIrradiated

/-- The interstitial concentration n + g/(kk·v)·(1 − exp(−kk·v·t)) changes in time at the pair creation rate g minus the net recombination rate, with vacancies held at equilibrium. -/
theorem interstitial_buildup_satisfies_rate_equation (g kk v n t Ct : ℝ) (hg : 0 < g) (hkk : 0 < kk) (hv : 0 < v) (hn : 0 < n) (ht : 0 < t)
    (eCt : Ct = n + g / (kk * v) * (1 - exp ((-kk) * v * t))) :
    deriv (fun t ↦ n + g / (kk * v) * (1 - exp ((-kk) * v * t))) t = g - kk * (Ct * v - n * v) := by
  subst eCt
  have hder : HasDerivAt (fun t ↦ n + g / (kk * v) * (1 - exp ((-kk) * v * t))) _ t :=
    ((((hasDerivAt_id' _).const_mul ((-kk) * v)).exp.const_sub 1).const_mul (g / (kk * v))).const_add n
  rw [hder.deriv]
  field_simp
  ring

/-- The radicand in the formula for the decay rates of small deviations, (a + b + s)² − 4·a·s, equals (s + b − a)² + 4·a·b. -/
theorem decay_rate_radicand_eq_square_add_product (a b s : ℝ) (ha : 0 < a) (hb : 0 < b) (hs : 0 < s) :
    (a + b + s) ^ 2 - 4 * a * s = (s + b - a) ^ 2 + 4 * a * b := by
  ring

/-- The boron diffusivity at interstitial concentration r, divided by that at the equilibrium concentration n, equals r/n times (1 + q·n)/(1 + q·r). -/
theorem boron_diffusivity_ratio (n q p r : ℝ) (hn : 0 < n) (hq : 0 < q) (hp : 0 < p) (hr : 0 < r) :
    p * q * r / (1 + q * r) / (p * q * n / (1 + q * n)) = r / n * (1 + q * n) / (1 + q * r) := by
  field_simp

/-- The pairing factor (1 + q·n)/(1 + q·r) in the boron diffusivity ratio differs from 1 by q·(r − n)/(1 + q·r). -/
theorem pairing_factor_difference_from_one (n q r : ℝ) (hn : 0 < n) (hq : 0 < q) (hr : 0 < r) :
    1 - (1 + q * n) / (1 + q * r) = q * (r - n) / (1 + q * r) := by
  field_simp
  ring

/-- With the stated interstitial concentration Xs, the loss of excess interstitials to recombination and sinks together equals the pair creation rate g. -/
theorem steady_balance_with_interstitial_sinks (g kk v n s Xs : ℝ) (hg : 0 < g) (hkk : 0 < kk) (hv : 0 < v) (hn : 0 < n) (hs : 0 < s)
    (eXs : Xs = n * (1 + g / (kk * v * n) / (1 + s / (kk * v)))) :
    (kk * v + s) * (Xs - n) = g := by
  subst eXs
  field_simp
  ring

end InterstitialsAndBoronDiffusionInIrradiated
